import Mathlib

/-!
# Standing and flat lamellae between two electrodes: permittivity and surface energy

A film of a lamellar A/B block copolymer lies between two flat, parallel electrodes. In the flat state the layers are parallel to the electrodes, with block A at both of them; in the standing state each lamella runs from one electrode to the other. The blocks are homogeneous, isotropic, linear dielectrics with sharp interfaces and no free charge. Both states have the same composition, and the film holds whole lamellar periods.

p is the volume fraction of block A, and a and b are the relative permittivities of blocks A and B. The effective relative permittivity is p a + (1 − p) b in the standing state and 1/(p/a + (1 − p)/b) in the flat state. gA and gB are the interfacial tensions of blocks A and B against an electrode, the same at both electrodes.
-/

open Real

namespace StandingAndFlatLamellaeBetweenTwo

/-- The effective relative permittivity of the standing state minus that of the flat state equals p(1 − p)(a − b)²/(p b + (1 − p) a). -/
theorem standing_sub_flat_permittivity_eq (a b p : ℝ) (ha : 0 < a) (hb : 0 < b) (hp : 0 < p) (hne : p / a + (1 - p) / b ≠ 0)
    (hne1 : p * b + (1 - p) * a ≠ 0) :
    p * a + (1 - p) * b - 1 / (p / a + (1 - p) / b) = p * (1 - p) * (a - b) ^ 2 / (p * b + (1 - p) * a) := by
  grind

/-- The interfacial energy at the two electrodes, per film area, differs between the standing and the flat state by 2(1 − p)(gB − gA), standing minus flat. -/
theorem standing_sub_flat_electrode_energy_eq (p gA gB : ℝ) (hp : 0 < p) (hgA : 0 < gA) (hgB : 0 < gB) :
    2 * (p * gA + (1 - p) * gB) - 2 * gA = 2 * (1 - p) * (gB - gA) := by
  ring

end StandingAndFlatLamellaeBetweenTwo
